import Mathlib

/-!
# Coadsorbate flux and neighbour correlation in lattice gases of adatoms

Adatoms occupy a square lattice of sites, at most one per site, and hop to empty neighbouring sites.

In the mixture of species A and B, site exclusion is the only interaction, and joint occupation probabilities of two sites are replaced by products. The coverages are pa and pb, their gradients along a bond g1 and g2, and the fraction of empty sites is pe. The site spacing is d, and hop is the rate at which an A adatom hops into one given empty neighbour. The chemical potential of A over k_BT is ln(pa/pe) plus a constant.

In the one-species gas, of coverage x, each occupied neighbour pair costs an energy w, and u = exp(−w/k_BT). In the pair approximation, pf is the probability that a given site is occupied and a given neighbour empty, p11 that both are occupied; sq is the square root in pf.
-/

open Real

namespace CoadsorbateFluxAndNeighbourCorrelationIn

/-- For coverages that change linearly from a site to its neighbour, the spacing times the net hop rate of A between the two sites equals −hop·d²·[(1 − pb)·g1 + pa·g2]. -/
theorem coadsorbate_flux_from_net_hop_rate (pa pb g1 g2 d hop : ℝ) (hpa : 0 < pa) (hpb : 0 < pb) (hg1 : 0 < g1) (hg2 : 0 < g2)
    (hd : 0 < d) (hhop : 0 < hop) :
    d * hop * (pa * (1 - (pa + g1 * d) - (pb + g2 * d)) - (pa + g1 * d) * (1 - pa - pb)) = (-hop) * d ^ 2 * ((1 - pb) * g1 + pa * g2) := by
  ring

/-- The gradient of ln(pa/pe), formed from its partial derivatives with respect to the two coverages and multiplied by pa·pe, equals (1 − pb)·g1 + pa·g2. -/
theorem chemical_potential_gradient_in_coverage_gradients (pa pb g1 g2 pe : ℝ) (hpa : 0 < pa) (hpb : 0 < pb) (hg1 : 0 < g1) (hg2 : 0 < g2)
    (hne : 1 - pa - pb ≠ 0) (epe : pe = 1 - pa - pb) :
    pa * pe * (deriv (fun pa ↦ log (pa / (1 - pa - pb))) pa * g1 + deriv (fun pb ↦ log (pa / (1 - pa - pb))) pb * g2) = (1 - pb) * g1 + pa * g2 := by
  subst epe
  have hder1 : HasDerivAt (fun pa ↦ log (pa / (1 - pa - pb))) _ pa :=
    ((hasDerivAt_id' _).fun_div (((hasDerivAt_id' _).const_sub 1).sub_const pb) hne).log (by positivity)
  have hder2 : HasDerivAt (fun pb ↦ log (pa / (1 - pa - pb))) _ pb :=
    ((hasDerivAt_const _ pa).fun_div ((hasDerivAt_id' _).const_sub (1 - pa)) hne).log (by positivity)
  rw [hder1.deriv, hder2.deriv]
  field_simp
  ring

/-- The occupation probability of a site next to an empty site, minus that of a site next to an occupied one, equals pf/(x(1 − x)) − 1. -/
theorem neighbour_occupation_drop_from_pair_probability (x u sq pf p11 cf : ℝ) (hx : 0 < x) (hu : 0 < u) (hne : 1 + sq ≠ 0) (hne1 : 1 - x ≠ 0)
    (hne2 : x * (1 - x) ≠ 0) (esq : sq = √(1 - 4 * (1 - u) * x * (1 - x)))
    (epf : pf = 2 * x * (1 - x) / (1 + sq)) (ep11 : p11 = x - pf)
    (ecf : cf = pf / (1 - x) - p11 / x) :
    cf = pf / (x * (1 - x)) - 1 := by
  subst ecf ep11 epf esq
  field_simp
  ring

end CoadsorbateFluxAndNeighbourCorrelationIn
